import Mathlib

/-!
# Coverage of silicon carbide by flat aluminium islands during a plasma etch

During a fluorine plasma etch of SiC, aluminium atoms from the mask land on the wafer with a uniform, constant flux jj. Every arriving atom joins an island. Aluminium leaves the islands only by sputtering: ions arrive along the wafer normal with flux gg, and each ion that strikes an island removes on average yy atoms. The islands are flat and hold ss atoms per unit footprint area. The coverage θ is the fraction of the wafer area under islands. Counting atoms per unit wafer area gives the budget ss·dθ/dtt = jj − yy·gg·θ, where tt is the time. The theorems concern the curve

θ(tt) = jj/(yy·gg) + (th0 − jj/(yy·gg))·exp(−yy·gg·tt/ss),

where th0 is the initial coverage and cov stands for θ(tt). The parameters jj, yy, gg, ss and th0 are taken to be positive.
-/

open Real

namespace CoverageOfSiliconCarbideByFlat

/-- At every positive time, the exponential coverage curve satisfies the aluminium budget of flat islands: ss times the time derivative of the coverage equals the arrival flux jj minus the sputtering loss yy·gg·cov. -/
theorem exponential_coverage_satisfies_atom_budget (jj yy gg tt ss th0 cov : ℝ) (hjj : 0 < jj) (hyy : 0 < yy) (hgg : 0 < gg) (htt : 0 < tt)
    (hss : 0 < ss) (hth0 : 0 < th0)
    (ecov : cov = jj / (yy * gg) + (th0 - jj / (yy * gg)) * exp ((-yy) * gg * tt / ss)) :
    ss * deriv (fun tt ↦ jj / (yy * gg) + (th0 - jj / (yy * gg)) * exp ((-yy) * gg * tt / ss)) tt = jj - yy * gg * cov := by
  subst ecov
  have hder : HasDerivAt (fun tt ↦ jj / (yy * gg) + (th0 - jj / (yy * gg)) * exp ((-yy) * gg * tt / ss)) _ tt :=
    ((((hasDerivAt_id' _).const_mul ((-yy) * gg)).div_const ss).exp.const_mul (th0 - jj / (yy * gg))).const_add (jj / (yy * gg))
  rw [hder.deriv]
  field_simp
  ring

/-- At time zero, the exponential coverage curve takes the value th0. -/
theorem exponential_coverage_starts_at_initial_coverage (jj yy gg ss th0 : ℝ) (hjj : 0 < jj) (hyy : 0 < yy) (hgg : 0 < gg) (hss : 0 < ss)
    (hth0 : 0 < th0) :
    jj / (yy * gg) + (th0 - jj / (yy * gg)) * exp ((-yy) * gg * 0 / ss) = th0 := by
  norm_num

end CoverageOfSiliconCarbideByFlat
